import Mathlib

/-!
# Slope of the frequency mismatch in three-phonon decay

A parent phonon decays into two daughters in a one-dimensional model. The mismatch Δ is the parent frequency minus both daughter frequencies; its slope in the daughter wave vector q sets the level spacing on a mesh. Wave vectors are in units of the inverse lattice period. Each daughter branch is assumed to be its maximum frequency times |sin(p/2)| at wave vector p. The theorems use sin(p/2), which agrees for 0 ≤ p ≤ 2π.

In the first theorem the parent has zero wave vector and frequency b1, and the daughters, at q and −q, share a branch of maximum frequency b2.

In the second the parent has wave vector k, and the daughters, at q and k − q, lie on branches of maximum frequencies b1 and b2, respectively. The parent frequency, independent of q, is omitted. All of q, k, b1, b2 are positive.
-/

open Real

namespace SlopeOfTheFrequencyMismatchIn

/-- For a parent of zero wave vector, the mismatch b1 − 2·b2·sin(q/2) has the derivative −b2·cos(q/2) with respect to q. -/
theorem mismatch_slope_for_zero_wave_vector_parent (q b1 b2 : ℝ) (hq : 0 < q) (hb1 : 0 < b1) (hb2 : 0 < b2) :
    deriv (fun q ↦ b1 - 2 * b2 * sin (q / 2)) q = (-b2) * cos (q / 2) := by
  have hder : HasDerivAt (fun q ↦ b1 - 2 * b2 * sin (q / 2)) _ q :=
    (((hasDerivAt_id' _).div_const 2).sin.const_mul (2 * b2)).const_sub b1
  rw [hder.deriv]
  ring

/-- At fixed k, the daughters' part of the mismatch, −b1·sin(q/2) − b2·sin((k − q)/2), has the derivative (b2/2)·cos((k − q)/2) − (b1/2)·cos(q/2) with respect to q. This is the group velocity of the second sine branch at k − q minus that of the first at q. -/
theorem mismatch_slope_eq_group_velocity_difference (q k b1 b2 : ℝ) (hq : 0 < q) (hk : 0 < k) (hb1 : 0 < b1) (hb2 : 0 < b2) :
    deriv (fun q ↦ (-b1) * sin (q / 2) - b2 * sin ((k - q) / 2)) q = b2 * cos ((k - q) / 2) / 2 - b1 * cos (q / 2) / 2 := by
  have hder : HasDerivAt (fun q ↦ (-b1) * sin (q / 2) - b2 * sin ((k - q) / 2)) _ q :=
    (((hasDerivAt_id' _).div_const 2).sin.const_mul (-b1)).fun_sub ((((hasDerivAt_id' _).const_sub k).div_const 2).sin.const_mul b2)
  rw [hder.deriv]
  ring

end SlopeOfTheFrequencyMismatchIn
